import Mathlib

/-!
# Adsorbate balance and growth profile under a focused electron beam

A stationary Gaussian electron beam deposits cobalt from an adsorbed carbonyl. Molecules stick only to empty sites, do not diffuse along the surface, and leave by desorption or by dissociation, which frees the site. Supply and desorption are uniform and constant.

Ad is the sticking flux on an empty surface (molecules per area and time), Mo the density of adsorption sites, Ts the mean residence time before desorption, d = 1/Ts the desorption rate, and q the local dissociation rate per adsorbed molecule. kr = Ad/Mo + 1/Ts is the refresh rate. nt is the adsorbate density at time t after the beam is switched on over a surface in its dark steady state.

For the steady profile, u = 4 ln 2 · r²/w², with r the distance from the beam axis and w the beam's full width at half maximum. B is q at the axis divided by kr, and yy is the growth rate divided by its ceiling at complete conversion.
-/

open Real

namespace AdsorbateBalanceAndGrowthProfileUnder

/-- The time derivative of the adsorbate density nt equals the rate of sticking on empty sites minus the rates of desorption and dissociation. -/
theorem adsorbate_density_satisfies_surface_balance (t q Ad Mo Ts kr nt : ℝ) (ht : 0 < t) (hq : 0 < q) (hAd : 0 < Ad) (hMo : 0 < Mo)
    (hTs : 0 < Ts) (ekr : kr = Ad / Mo + 1 / Ts)
    (ent : nt = Ad / (kr + q) + (Ad / kr - Ad / (kr + q)) * exp ((-(kr + q)) * t)) :
    deriv (fun t ↦ Ad / (Ad / Mo + 1 / Ts + q) + (Ad / (Ad / Mo + 1 / Ts) - Ad / (Ad / Mo + 1 / Ts + q)) * exp ((-(Ad / Mo + 1 / Ts + q)) * t)) t = Ad * (1 - nt / Mo) - nt / Ts - q * nt := by
  subst ent ekr
  have hder : HasDerivAt (fun t ↦ Ad / (Ad / Mo + 1 / Ts + q) + (Ad / (Ad / Mo + 1 / Ts) - Ad / (Ad / Mo + 1 / Ts + q)) * exp ((-(Ad / Mo + 1 / Ts + q)) * t)) _ t :=
    (((hasDerivAt_id' _).const_mul (-(Ad / Mo + 1 / Ts + q))).exp.const_mul (Ad / (Ad / Mo + 1 / Ts) - Ad / (Ad / Mo + 1 / Ts + q))).const_add (Ad / (Ad / Mo + 1 / Ts + q))
  rw [hder.deriv]
  field_simp
  ring

/-- The site density times the probability that an occupied interval ends in dissociation, divided by the mean length of a cycle (empty plus occupied time), equals Ad·q/(Ad/Mo + d + q). -/
theorem dissociation_rate_per_area_from_site_cycle (q d Ad Mo : ℝ) (hq : 0 < q) (hd : 0 < d) (hAd : 0 < Ad) (hMo : 0 < Mo) :
    Mo * (q / (d + q)) / (Mo / Ad + 1 / (d + q)) = Ad * q / (Ad / Mo + d + q) := by
  field_simp
  ring

/-- The derivative of the relative growth rate yy with respect to u is −yy·(1 − yy). -/
theorem growth_profile_obeys_logistic_equation (u B yy : ℝ) (hu : 0 < u) (hB : 0 < B) (eyy : yy = B * exp (-u) / (1 + B * exp (-u))) :
    deriv (fun u ↦ B * exp (-u) / (1 + B * exp (-u))) u = (-yy) * (1 - yy) := by
  subst eyy
  have hder : HasDerivAt (fun u ↦ B * exp (-u) / (1 + B * exp (-u))) _ u :=
    ((hasDerivAt_id' _).fun_neg.exp.const_mul B).fun_div (((hasDerivAt_id' _).fun_neg.exp.const_mul B).const_add 1) (by positivity)
  rw [hder.deriv]
  field_simp
  ring

end AdsorbateBalanceAndGrowthProfileUnder
